import Mathlib

/-!
# Miller overshoot of an inverter before the pull-down turns on

An inverter has a pull-down transistor from output to ground and a linear pull-up resistor of resistance R from output to a constant supply. The constant capacitance CM joins input and output, and the constant capacitance CL joins the output to nodes of fixed potential. The circuit is at rest until time t = 0, when the input, an ideal voltage source, starts to rise from zero as s·t, with slope s. The pull-down carries no current until the input reaches its threshold voltage VT, and no other current reaches the output. Up to that moment, u is the output voltage minus the supply voltage. The number x is the turn-on time VT/s divided by the time constant R·(CM + CL).
-/

open Real

namespace MillerOvershootOfAnInverterBefore

/-- The formula R·CM·s·(1 − exp(−t/(R·(CM + CL)))) for the excess of the output over the supply gives zero at t = 0. -/
theorem excess_voltage_zero_at_ramp_start (s R CM CL : ℝ) (hs : 0 < s) (hR : 0 < R) (hCM : 0 < CM) (hCL : 0 < CL) :
    R * CM * s * (1 - exp ((-0) / (R * (CM + CL)))) = 0 := by
  norm_num

/-- The time derivative of the excess voltage R·CM·s·(1 − exp(−t/(R·(CM + CL)))) is CM·s/(CM + CL) · exp(−t/(R·(CM + CL))). -/
theorem rate_of_change_of_excess_voltage (t s R CM CL : ℝ) (ht : 0 < t) (hs : 0 < s) (hR : 0 < R) (hCM : 0 < CM) (hCL : 0 < CL) :
    deriv (fun t ↦ R * CM * s * (1 - exp ((-t) / (R * (CM + CL))))) t = CM * s / (CM + CL) * exp ((-t) / (R * (CM + CL))) := by
  have hder : HasDerivAt (fun t ↦ R * CM * s * (1 - exp ((-t) / (R * (CM + CL))))) _ t :=
    (((hasDerivAt_id' _).fun_neg.div_const (R * (CM + CL))).exp.const_sub 1).const_mul (R * CM * s)
  rw [hder.deriv]
  field_simp

/-- The excess voltage u = R·CM·s·(1 − exp(−t/(R·(CM + CL)))) satisfies the current balance at the output: (CM + CL) times its time derivative, plus the pull-up current u/R, equals CM·s. -/
theorem excess_voltage_satisfies_node_equation (t s R CM CL u : ℝ) (ht : 0 < t) (hs : 0 < s) (hR : 0 < R) (hCM : 0 < CM) (hCL : 0 < CL)
    (eu : u = R * CM * s * (1 - exp ((-t) / (R * (CM + CL))))) :
    (CM + CL) * deriv (fun t ↦ R * CM * s * (1 - exp ((-t) / (R * (CM + CL))))) t + u / R = CM * s := by
  subst eu
  have hder : HasDerivAt (fun t ↦ R * CM * s * (1 - exp ((-t) / (R * (CM + CL))))) _ t :=
    (((hasDerivAt_id' _).fun_neg.div_const (R * (CM + CL))).exp.const_sub 1).const_mul (R * CM * s)
  rw [hder.deriv]
  field_simp
  ring

/-- With the slope written as s = VT/(x·R·(CM + CL)), the excess voltage at the turn-on time VT/s equals the capacitive-divider step CM·VT/(CM + CL) times (1 − exp(−x))/x. -/
theorem turn_on_overshoot_in_terms_of_time_ratio (R CM CL VT x : ℝ) (hR : 0 < R) (hCM : 0 < CM) (hCL : 0 < CL) (hVT : 0 < VT) (hx : 0 < x) :
    R * CM * (VT / (x * R * (CM + CL))) * (1 - exp ((-(VT / (VT / (x * R * (CM + CL))))) / (R * (CM + CL)))) = CM * VT / (CM + CL) * (1 - exp (-x)) / x := by
  field_simp

end MillerOvershootOfAnInverterBefore
